import Mathlib

/-!
# Energy and direction of sputtered atoms after a planar surface barrier

In sputtering, an ion starts a collision cascade in a solid, and some of the moving atoms leave through the surface. The cascade is taken as linear and isotropic. The surface is a planar barrier of height U > 0, which removes the energy U from the normal part of an atom's motion and leaves the parallel part unchanged.

For an escaped atom, q is its energy outside and x is the cosine of its angle to the outward normal. Inside, it had energy E₀ = q + U and direction cosine μ₀ = √((q·x² + U)/(q + U)).

The cascade's outward current is proportional to μ₀ dμ₀ dE₀/E₀². Changing to the outside variables and integrating over directions gives an emitted energy distribution proportional to q/(q + U)³.
-/

open Real

namespace EnergyAndDirectionOfSputteredAtoms

/-- At fixed exit energy q > 0 and for exit direction cosine x > 0, the inside direction cosine μ₀ = √((q·x² + U)/(q + U)) satisfies μ₀ · dμ₀/dx = q·x/(q + U). -/
theorem inside_cosine_mul_deriv_wrt_exit_cosine (q U x : ℝ) (hq : 0 < q) (hU : 0 < U) (hx : 0 < x) :
    √((q * x ^ 2 + U) / (q + U)) * deriv (fun x ↦ √((q * x ^ 2 + U) / (q + U))) x = q * x / (q + U) := by
  have hder : HasDerivAt (fun x ↦ √((q * x ^ 2 + U) / (q + U))) _ x :=
    (((((hasDerivAt_id' _).fun_pow 2).const_mul q).add_const U).div_const (q + U)).sqrt (by positivity)
  rw [hder.deriv]
  field_simp
  ring

/-- The shape q/(q + U)³ of the emitted energy distribution has zero derivative with respect to the exit energy q at q = U/2, half the barrier height. -/
theorem emitted_energy_distribution_stationary_at_half_barrier (U : ℝ) (hU : 0 < U) :
    deriv (fun q ↦ q / (q + U) ^ 3) (U / 2) = 0 := by
  have hder : HasDerivAt (fun q ↦ q / (q + U) ^ 3) _ (U / 2) :=
    (hasDerivAt_id' _).fun_div (((hasDerivAt_id' _).add_const U).fun_pow 3) (by positivity)
  rw [hder.deriv]
  ring

end EnergyAndDirectionOfSputteredAtoms
